import Mathlib

/-!
# Electron Motion and Current Balance at a Photoemitting Sphere

An isolated conducting sphere of radius a in a dilute plasma emits electrons under light. Its surface potential φ, measured against the distant plasma, is positive and falls off as φa/r with distance r from the centre. Electrons move without collisions and are absorbed on striking the surface. For an electron of mass m and angular momentum L about the centre, A is the total energy, B = eφ, C = L²/(2ma²) and s = a/r, with e the elementary charge.

Plasma electrons far away are Maxwellian with temperature T_e, and photoelectrons leave as a Maxwellian flux with temperature T_p. Then x = eφ/(kT_p), with k the Boltzmann constant, and r in the temperature ratio is T_p/T_e. The emission rate does not depend on φ, and ion current is neglected.
-/

open Real

namespace ElectronMotionAndCurrentBalanceAt

/-- The radial kinetic energy A + Bs − Cs² of an electron equals the linear interpolation in s between its values at infinity and at the surface, plus Cs(1 − s). -/
theorem radial_kinetic_energy_eq_interpolation_add_angular_term (s A B C : ℝ) (hs : 0 < s) (hA : 0 < A) (hB : 0 < B) (hC : 0 < C) :
    A + B * s - C * s ^ 2 = (1 - s) * A + s * (A + B - C) + C * s * (1 - s) := by
  ring

/-- For x > 0, the escaping fraction of photoelectrons, (1 + x) exp(−x), has the derivative −x exp(−x) with respect to x. -/
theorem deriv_photoelectron_escape_fraction (x : ℝ) (hx : 0 < x) :
    deriv (fun x ↦ (1 + x) * exp (-x)) x = (-x) * exp (-x) := by
  have hder : HasDerivAt (fun x ↦ (1 + x) * exp (-x)) _ x :=
    ((hasDerivAt_id' _).const_add 1).fun_mul (hasDerivAt_id' _).fun_neg.exp
  rw [hder.deriv]
  ring

/-- Let (1 + rx) exp(x)/(1 + x) be the ratio of the photoemission rate to the electron collection rate of the uncharged sphere that balances the currents at x. Its derivative with respect to x at x = 0 is the temperature ratio r. -/
theorem deriv_balance_emission_ratio_at_zero_potential (r : ℝ) (hr : 0 < r) :
    deriv (fun x ↦ (1 + r * x) * exp x / (1 + x)) 0 = r := by
  have hder : HasDerivAt (fun x ↦ (1 + r * x) * exp x / (1 + x)) _ 0 :=
    ((((hasDerivAt_id' _).const_mul r).const_add 1).fun_mul (hasDerivAt_id' _).exp).fun_div ((hasDerivAt_id' _).const_add 1) (by positivity)
  rw [hder.deriv]
  norm_num

end ElectronMotionAndCurrentBalanceAt
